import Mathlib

/-!
# Free energies of amorphous and strained crystalline thin films

A film on a thick, rigid substrate is either amorphous and stress-free or crystalline, with equal matter per area. Temperature is fixed. The crystal is isotropic and linearly elastic, without normal stress on its free face.

lam and mu are the crystal's Lamé constant and shear modulus, ep its strain in both in-plane directions, e0 its normal strain, Mx its biaxial modulus. Per formula unit, pa and pc are the bulk free energies of the amorphous film and unstrained crystal, Oa and Oc their volumes. hh and x both denote the amorphous thickness.

d0 is the surface and interface energy sum of the coherent crystal minus that of the amorphous film, gg = (pa − pc)/Oa, and Kk = Mx·Oc/Oa. fm is the misfit relative to the crystal's spacing, Gm the defect energy per area and unit of relieved strain.
-/

open Real

namespace FreeEnergiesOfAmorphousAndStrained

/-- For the normal strain e0 = −2·lam·ep/(lam + 2·mu), the elastic energy per unstrained crystal volume is 2·mu·(3·lam + 2·mu)/(lam + 2·mu) times ep². -/
theorem biaxial_elastic_energy_at_given_normal_strain (lam mu ep e0 : ℝ) (hlam : 0 < lam) (hmu : 0 < mu) (hep : 0 < ep)
    (ee0 : e0 = (-2) * lam * ep / (lam + 2 * mu)) :
    lam * (2 * ep + e0) ^ 2 / 2 + mu * (2 * ep ^ 2 + e0 ^ 2) = 2 * mu * (3 * lam + 2 * mu) / (lam + 2 * mu) * ep ^ 2 := by
  subst ee0
  field_simp
  ring

/-- The bulk and elastic energy of the strained crystalline film minus the bulk energy of the amorphous film, per area, is −((pa − pc)/Oa − (Oc/Oa)·Mx·ep²) times the amorphous thickness hh. -/
theorem bulk_and_strain_energy_difference_per_area (ep pa pc Oa Oc hh Mx : ℝ) (hep : 0 < ep) (hpa : 0 < pa) (hpc : 0 < pc) (hOa : 0 < Oa)
    (hOc : 0 < Oc) (hhh : 0 < hh) (hMx : 0 < Mx) :
    hh / Oa * (pc + Oc * Mx * ep ^ 2 - pa) = (-((pa - pc) / Oa - Oc / Oa * Mx * ep ^ 2)) * hh := by
  ring

/-- At the residual strain Gm/(2·Kk·x), the free energy per area of the crystalline film with misfit defects minus that of the amorphous film is d0 + Gm·fm − Gm²/(4·Kk·x) − gg·x. -/
theorem energy_difference_at_relaxed_residual_strain (d0 Gm fm Kk gg x : ℝ) (hd0 : 0 < d0) (hGm : 0 < Gm) (hfm : 0 < fm) (hKk : 0 < Kk)
    (hgg : 0 < gg) (hx : 0 < x) :
    d0 + Gm * (fm - Gm / (2 * Kk * x)) + Kk * (Gm / (2 * Kk * x)) ^ 2 * x - gg * x = d0 + Gm * fm - Gm ^ 2 / (4 * Kk * x) - gg * x := by
  field_simp
  ring

end FreeEnergiesOfAmorphousAndStrained
